import Mathlib

/-!
# Cu₃Sn growth in a Cu-Sn-Cu microbump after the tin is consumed

A symmetric, planar microbump with the layers Cu / Cu₃Sn / Cu₆Sn₅ / Cu₃Sn / Cu is aged at constant temperature. Cu₃Sn grows into both of its neighbours, fed by Sn diffusing through it towards Cu. All phases have the same volume per atom, Cu dissolves no Sn, the interfaces stay in local equilibrium, and the composition ranges of the compounds are neglected in the atom balances.

The Sn atomic fractions are p in Cu₃Sn and q in Cu₆Sn₅. Each Cu₃Sn layer has thickness xs0 at the start and xs after the time tt. The growth constant is kk = D₁q/(p(q − p)), where D₁ is the integral of the interdiffusion coefficient over the Sn fraction across the composition range of Cu₃Sn.
-/

open Real

namespace CuSnGrowthInACu

/-- The reciprocals of the Sn fraction steps at the two interfaces of a Cu₃Sn layer, p towards Cu and q − p towards Cu₆Sn₅, add up to q/(p(q − p)). -/
theorem sum_of_reciprocal_sn_fraction_steps (p q : ℝ) (hp : 0 < p) (hq : 0 < q) (hne : q - p ≠ 0) (hne1 : p * (q - p) ≠ 0) :
    1 / p + 1 / (q - p) = q / (p * (q - p)) := by
  field_simp
  ring

/-- If the Cu₃Sn thickness follows xs = √(xs0² + 2·kk·tt), its derivative with respect to the time tt is kk/xs. -/
theorem growth_rate_of_parabolic_law (xs0 kk tt xs : ℝ) (hxs0 : 0 < xs0) (hkk : 0 < kk) (htt : 0 < tt)
    (exs : xs = √(xs0 ^ 2 + 2 * kk * tt)) :
    deriv (fun tt ↦ √(xs0 ^ 2 + 2 * kk * tt)) tt = kk / xs := by
  subst exs
  have hder : HasDerivAt (fun tt ↦ √(xs0 ^ 2 + 2 * kk * tt)) _ tt :=
    (((hasDerivAt_id' _).const_mul (2 * kk)).const_add (xs0 ^ 2)).sqrt (by positivity)
  rw [hder.deriv]
  ring

end CuSnGrowthInACu
